import Mathlib

/-!
# Occupancy of an interface state between a metal and a semiconductor

An interface state at energy E_t exchanges electrons with a metal through an oxide of thickness δ, and with both bands of a non-degenerate n-type semiconductor. Its degeneracy factor is 1; cn and cp are its electron and hole capture coefficients.

In the first theorem, w, v and g are E_c − E_F, E_c − E_t and the band gap, each divided by k_B·T, with E_F the metal's Fermi level and E_c the band edge at the interface. A and B are the effective densities of states of the conduction and valence bands.

In the second, s = qV/(k_B·T) for forward bias V, which falls entirely in the semiconductor. A is now the interface electron density at zero bias, and b the bias-independent part of the total band rate R = cn·A·exp(s) + b. The metal exchange time is t0·exp(2kδ), with k the electron wavefunction's decay constant in the oxide. It equals 1/R at the crossover thickness.
-/

open Real

namespace OccupancyOfAnInterfaceStateBetween

/-- At zero bias, the occupancy that the two bands alone would give the interface state equals the metal's Fermi function at the energy of the state. -/
theorem band_occupancy_eq_metal_fermi_function_at_zero_bias (cn cp w v g A B : ℝ) (hcn : 0 < cn) (hcp : 0 < cp) (hw : 0 < w) (hv : 0 < v)
    (hg : 0 < g) (hA : 0 < A) (hB : 0 < B) :
    (cn * A * exp (-w) + cp * B * exp (-(g - v))) / (cn * A * (exp (-w) + exp (-v)) + cp * B * (exp (-(g - w)) + exp (-(g - v)))) = 1 / (1 + exp (w - v)) := by
  simp only [Real.exp_add, Real.exp_sub, Real.exp_neg]
  field_simp
  ring

/-- The derivative of the crossover thickness with respect to the reduced bias s is −1/(2k) times the fraction of the total band rate R that comes from electron capture out of the conduction band. -/
theorem deriv_crossover_thickness_wrt_reduced_bias (cn k t0 A s b : ℝ) (hcn : 0 < cn) (hk : 0 < k) (ht0 : 0 < t0) (hA : 0 < A) (hs : 0 < s)
    (hb : 0 < b) :
    deriv (fun s ↦ log (1 / (t0 * (cn * A * exp s + b))) / (2 * k)) s = (-cn) * A * exp s / (cn * A * exp s + b) / (2 * k) := by
  have hder : HasDerivAt (fun s ↦ log (1 / (t0 * (cn * A * exp s + b))) / (2 * k)) _ s :=
    (((hasDerivAt_const _ 1).fun_div ((((hasDerivAt_id' _).exp.const_mul (cn * A)).add_const b).const_mul t0) (by positivity)).log (by positivity)).div_const (2 * k)
  rw [hder.deriv]
  field_simp
  ring

end OccupancyOfAnInterfaceStateBetween
